import Mathlib

/-!
# Counting the NDDO electron repulsion integrals of water clusters

Neglect of diatomic differential overlap (NDDO) keeps a repulsion integral (μν|κλ) of real orbitals only if μ, ν share an atom and κ, λ share an atom. Oxygen carries s and p orbitals (ten distinct products), hydrogen one s orbital (one product).

In a Gaussian model, pₓ = ((x − X)/us)·s, with x the electron coordinate, X the nuclear coordinate and us the width. Gone is the factor of the density s² along x: a normalised Gaussian with centre X and standard deviation us.

A cluster of n water molecules has n(n − 1)/2 O–O, 2n² O–H and n(2n − 1) H–H pairs. nloc bounds the number of two-centre values to calculate in frames aligned with each pair's axis. Nb is the number of valence orbitals, 6n for water. Tfull counts all integrals without NDDO, using index permutations but no spatial symmetry. Counts are treated as real numbers.
-/

open Real

namespace CountingTheNddoElectronRepulsionIntegrals

/-- The width us times the derivative of the normalised one-dimensional Gaussian with respect to its centre X equals (x − X)/us times that Gaussian, which is the factor along x of the product s·pₓ. -/
theorem gaussian_centre_derivative_gives_sp_factor (x X us Gone : ℝ) (hus : 0 < us)
    (eGone : Gone = exp ((-(x - X) ^ 2) / (2 * us ^ 2)) / (√(2 * π) * us)) :
    us * deriv (fun X ↦ exp ((-(x - X) ^ 2) / (2 * us ^ 2)) / (√(2 * π) * us)) X = (x - X) / us * Gone := by
  subst eGone
  have hder : HasDerivAt (fun X ↦ exp ((-(x - X) ^ 2) / (2 * us ^ 2)) / (√(2 * π) * us)) _ X :=
    ((((hasDerivAt_id' _).const_sub x).fun_pow 2).fun_neg.div_const (2 * us ^ 2)).exp.div_const (√(2 * π) * us)
  rw [hder.deriv]
  field_simp
  ring

/-- With 22 local values per O–O pair, 4 per O–H pair and 1 per H–H pair, the sum for n water molecules is nloc = 21n² − 12n. -/
theorem local_two_centre_value_count (n nloc : ℝ) (hn : 0 < n) (enloc : nloc = 21 * n ^ 2 - 12 * n) :
    22 * n * (n - 1) / 2 + 4 * 2 * n ^ 2 + n * (2 * n - 1) = nloc := by
  subst enloc
  ring

/-- With 100 integrals per O–O pair, 10 per O–H pair and 1 per H–H pair, plus 55 one-centre integrals per oxygen and 1 per hydrogen, the sum for n water molecules is 6n(2·6n + 1). -/
theorem nddo_integral_count_of_water_cluster (n : ℝ) (hn : 0 < n) :
    100 * n * (n - 1) / 2 + 10 * 2 * n ^ 2 + n * (2 * n - 1) + 55 * n + 2 * n = 6 * n * (2 * (6 * n) + 1) := by
  ring

/-- For P = Nb(Nb + 1)/2 orbital products, the number P(P + 1)/2 of their unordered pairs equals Tfull = Nb(Nb + 1)(Nb² + Nb + 2)/8. -/
theorem full_integral_count_from_orbital_products (Nb Tfull : ℝ) (hNb : 0 < Nb) (eTfull : Tfull = Nb * (Nb + 1) * (Nb ^ 2 + Nb + 2) / 8) :
    Nb * (Nb + 1) / 2 * (Nb * (Nb + 1) / 2 + 1) / 2 = Tfull := by
  subst eTfull
  ring

end CountingTheNddoElectronRepulsionIntegrals
